import Mathlib

/-!
# Mixing terms of an ideal gas of three species and the curvature of its Gibbs energy

The sensitivity of equilibrium amounts to standard Gibbs energies depends on the curvature of the Gibbs energy. Consider an ideal gas of three species at fixed temperature T and pressure. Their positive amounts are u1, u2, u3, with total n = u1 + u2 + u3, and log is the natural logarithm. Species i has chemical potential μi = gi + RT log(ui/n) + RT log p, where gi is its standard molar Gibbs energy, R the gas constant and p the pressure divided by the standard pressure. The Gibbs energy of mixing divided by RT is Σ ui log(ui/n). The curvature of the Gibbs energy divided by RT is the matrix Bik = δik/ui − 1/n, with δik the Kronecker delta. The real numbers v1, v2, v3 are changes of the three amounts. Each derivative holds the other two amounts fixed.
-/

open Real

namespace MixingTermsOfAnIdealGas

/-- The derivative of the Gibbs energy of mixing, divided by RT, with respect to the amount u1 is the logarithm of the mole fraction of species 1. -/
theorem mixing_gibbs_energy_deriv_eq_log_mole_fraction (u1 u2 u3 : ℝ) (hu1 : 0 < u1) (hu2 : 0 < u2) (hu3 : 0 < u3) :
    deriv (fun u1 ↦ u1 * log (u1 / (u1 + u2 + u3)) + u2 * log (u2 / (u1 + u2 + u3)) + u3 * log (u3 / (u1 + u2 + u3))) u1 = log (u1 / (u1 + u2 + u3)) := by
  have hder : HasDerivAt (fun u1 ↦ u1 * log (u1 / (u1 + u2 + u3)) + u2 * log (u2 / (u1 + u2 + u3)) + u3 * log (u3 / (u1 + u2 + u3))) _ u1 :=
    (((hasDerivAt_id' _).fun_mul (((hasDerivAt_id' _).fun_div (((hasDerivAt_id' _).add_const u2).add_const u3) (by positivity)).log (by positivity))).fun_add ((((hasDerivAt_const _ u2).fun_div (((hasDerivAt_id' _).add_const u2).add_const u3) (by positivity)).log (by positivity)).const_mul u2)).fun_add ((((hasDerivAt_const _ u3).fun_div (((hasDerivAt_id' _).add_const u2).add_const u3) (by positivity)).log (by positivity)).const_mul u3)
  rw [hder.deriv]
  field_simp
  ring

/-- The derivative of the logarithm of the mole fraction of species 1 with respect to its own amount u1 is 1/u1 − 1/n, the diagonal entry B11. -/
theorem log_mole_fraction_deriv_own_amount (u1 u2 u3 : ℝ) (hu1 : 0 < u1) (hu2 : 0 < u2) (hu3 : 0 < u3) :
    deriv (fun u1 ↦ log (u1 / (u1 + u2 + u3))) u1 = 1 / u1 - 1 / (u1 + u2 + u3) := by
  have hder : HasDerivAt (fun u1 ↦ log (u1 / (u1 + u2 + u3))) _ u1 :=
    ((hasDerivAt_id' _).fun_div (((hasDerivAt_id' _).add_const u2).add_const u3) (by positivity)).log (by positivity)
  rw [hder.deriv]
  field_simp

/-- The derivative of the logarithm of the mole fraction of species 1 with respect to the amount u2 of species 2 is −1/n, the off-diagonal entry B12. -/
theorem log_mole_fraction_deriv_other_amount (u1 u2 u3 : ℝ) (hu1 : 0 < u1) (hu2 : 0 < u2) (hu3 : 0 < u3) :
    deriv (fun u2 ↦ log (u1 / (u1 + u2 + u3))) u2 = (-1) / (u1 + u2 + u3) := by
  have hder : HasDerivAt (fun u2 ↦ log (u1 / (u1 + u2 + u3))) _ u2 :=
    ((hasDerivAt_const _ u1).fun_div (((hasDerivAt_id' _).const_add u1).add_const u3) (by positivity)).log (by positivity)
  rw [hder.deriv]
  field_simp
  ring

/-- The quadratic form of B on a change (v1, v2, v3), namely Σ vi²/ui − (v1 + v2 + v3)²/n, equals a sum of squares weighted by the amounts ui. Each square is that of the difference between the relative change vi/ui of a species and the relative change of the total amount of gas. -/
theorem curvature_form_eq_weighted_sum_of_squares (u1 u2 u3 v1 v2 v3 : ℝ) (hu1 : 0 < u1) (hu2 : 0 < u2) (hu3 : 0 < u3) :
    v1 ^ 2 / u1 + v2 ^ 2 / u2 + v3 ^ 2 / u3 - (v1 + v2 + v3) ^ 2 / (u1 + u2 + u3) = u1 * (v1 / u1 - (v1 + v2 + v3) / (u1 + u2 + u3)) ^ 2 + u2 * (v2 / u2 - (v1 + v2 + v3) / (u1 + u2 + u3)) ^ 2 + u3 * (v3 / u3 - (v1 + v2 + v3) / (u1 + u2 + u3)) ^ 2 := by
  field_simp
  ring

end MixingTermsOfAnIdealGas
